import Mathlib

/-!
# Growth of silicon oxide by oxygen and water together

Oxygen (index 1) and water (index 2) together oxidize flat, initially bare silicon. Independently of the other, each has a fixed concentration Cs in the oxide's outer surface, diffuses in steady state with diffusivity D and reacts at the silicon with first-order rate constant kr. X is the oxide thickness, ci the oxidant concentration at the silicon, and n the number of oxidant molecules used per oxide volume.

Each oxidant has A=2D/kr and B=2D·Cs/n; rate is dX/dt. Further, Bg=B1+B2, Eg=(B1·A2+B2·A1)/Bg and Kg=B1·B2·(A1−A2)²/(2Bg²). At time t, the growth law is Bg·t=G. The special case A1=4aa, A2=aa, B1=2bb, B2=bb, with a length aa and a parabolic rate constant bb, has the law 3bb·t=Gm.
-/

open Real

namespace GrowthOfSiliconOxideByOxygen

/-- With the interface concentration ci = D·Cs/(D + kr·X), the oxidant flux through the oxide equals the flux consumed at the silicon. -/
theorem diffusion_flux_eq_reaction_flux (X D kr Cs ci : ℝ) (hX : 0 < X) (hD : 0 < D) (hkr : 0 < kr) (hCs : 0 < Cs)
    (eci : ci = D * Cs / (D + kr * X)) :
    D * (Cs - ci) / X = kr * ci := by
  subst eci
  field_simp
  ring

/-- The growth rate due to one oxidant, kr·ci/n, equals B/(2X + A) with A = 2D/kr and B = 2D·Cs/n. -/
theorem single_oxidant_growth_rate (X D kr Cs n ci : ℝ) (hX : 0 < X) (hD : 0 < D) (hkr : 0 < kr) (hCs : 0 < Cs) (hn : 0 < n)
    (eci : ci = D * Cs / (D + kr * X)) :
    kr * ci / n = 2 * D * Cs / n / (2 * X + 2 * D / kr) := by
  subst eci
  field_simp
  ring

/-- In the special case, the derivative of (X + aa·log(1 + X/aa))/3 with respect to the total thickness X equals water's share of the growth rate. -/
theorem deriv_water_grown_thickness_eq_rate_share (X aa bb : ℝ) (hX : 0 < X) (haa : 0 < aa) (hbb : 0 < bb) :
    deriv (fun X ↦ (X + aa * log (1 + X / aa)) / 3) X = bb / (2 * X + aa) / (bb / (X + 2 * aa) + bb / (2 * X + aa)) := by
  have hder : HasDerivAt (fun X ↦ (X + aa * log (1 + X / aa)) / 3) _ X :=
    ((hasDerivAt_id' _).fun_add (((((hasDerivAt_id' _).div_const aa).const_add 1).log (by positivity)).const_mul aa)).div_const 3
  rw [hder.deriv]
  field_simp
  ring

/-- The sum of the two oxidants' growth rates equals Bg·(2X + Eg)/((2X + A1)(2X + A2)). -/
theorem total_growth_rate_over_common_denominator (X A1 A2 B1 B2 Bg Eg rate : ℝ) (hX : 0 < X) (hA1 : 0 < A1) (hA2 : 0 < A2) (hB1 : 0 < B1)
    (hB2 : 0 < B2) (eBg : Bg = B1 + B2) (eEg : Eg = (B1 * A2 + B2 * A1) / Bg)
    (erate : rate = B1 / (2 * X + A1) + B2 / (2 * X + A2)) :
    rate = Bg * (2 * X + Eg) / ((2 * X + A1) * (2 * X + A2)) := by
  subst erate eEg eBg
  field_simp
  ring

/-- For A1 = 4aa, A2 = aa, B1 = 2bb and B2 = bb, the general expression for G becomes Gm = X² + 3aa·X − aa²·log(1 + X/aa). -/
theorem general_growth_expression_in_special_case (X aa bb Gm : ℝ) (hX : 0 < X) (haa : 0 < aa) (hbb : 0 < bb)
    (eGm : Gm = X ^ 2 + 3 * aa * X - aa ^ 2 * log (1 + X / aa)) :
    X ^ 2 + (4 * aa + aa - (2 * bb * aa + bb * (4 * aa)) / (2 * bb + bb)) * X - 2 * bb * bb * (4 * aa - aa) ^ 2 / (2 * (2 * bb + bb) ^ 2) * log (1 + 2 * X / ((2 * bb * aa + bb * (4 * aa)) / (2 * bb + bb))) = Gm := by
  subst eGm
  field_simp
  ring

/-- The expression G equals the linear-parabolic expression X² + (A1·A2/Eg)·X plus the remainder Kg·(2X/Eg − log(1 + 2X/Eg)). -/
theorem growth_expression_eq_linear_parabolic_add_remainder (X A1 A2 B1 B2 Bg Eg Kg G : ℝ) (hX : 0 < X) (hA1 : 0 < A1) (hA2 : 0 < A2) (hB1 : 0 < B1)
    (hB2 : 0 < B2) (eBg : Bg = B1 + B2) (eEg : Eg = (B1 * A2 + B2 * A1) / Bg)
    (eKg : Kg = B1 * B2 * (A1 - A2) ^ 2 / (2 * Bg ^ 2))
    (eG : G = X ^ 2 + (A1 + A2 - Eg) * X - Kg * log (1 + 2 * X / Eg)) :
    G = X ^ 2 + A1 * A2 / Eg * X + Kg * (2 * X / Eg - log (1 + 2 * X / Eg)) := by
  subst eG eKg eEg eBg
  field_simp
  ring

/-- If oxygen has A1 = aa and water A2 = 4aa, with B1 = 2bb and B2 = bb as before, the general expression for G becomes X² + 2aa·X − aa²·log(1 + 2X/(3aa)). -/
theorem general_growth_expression_with_lengths_exchanged (X aa bb : ℝ) (hX : 0 < X) (haa : 0 < aa) (hbb : 0 < bb) :
    X ^ 2 + (aa + 4 * aa - (2 * bb * (4 * aa) + bb * aa) / (2 * bb + bb)) * X - 2 * bb * bb * (aa - 4 * aa) ^ 2 / (2 * (2 * bb + bb) ^ 2) * log (1 + 2 * X / ((2 * bb * (4 * aa) + bb * aa) / (2 * bb + bb))) = X ^ 2 + 2 * aa * X - aa ^ 2 * log (1 + 2 * X / (3 * aa)) := by
  field_simp
  ring

end GrowthOfSiliconOxideByOxygen
